import Mathlib

/-!
# Warren–Cowley short-range order in a binary alloy: pair probabilities and scattering amplitudes

Each site of a rigid lattice holds an A or B atom, in a translation-invariant ensemble. The fraction of A is x, that of B is 1 − x. For a given separation, al is the Warren–Cowley parameter α = 1 − p_AB/(x(1 − x)), where p_XY is the probability of species X and Y at the two ends. The pair probabilities are taken as p_AA = x² + x(1 − x)α, p_BB = (1 − x)² + x(1 − x)α and p_AB = p_BA = x(1 − x)(1 − α). The complex scattering amplitudes are f_A = ur + i·ui and f_B = vr + i·vi.

In a clustering model, an fcc lattice is divided into nearest-neighbour tetrahedra, choosing randomly among four translated divisions. Independently, each tetrahedron is filled with a single species with probability pe, and otherwise site by site, drawing A with probability x in either case.
-/

open Real

namespace WarrenCowleyShortRangeOrderIn

/-- The four pair probabilities add up to one: p_AA + p_BB + 2p_AB = 1. -/
theorem pair_probabilities_sum_to_one (x al : ℝ) (hx : 0 < x) :
    x ^ 2 + x * (1 - x) * al + ((1 - x) ^ 2 + x * (1 - x) * al) + 2 * x * (1 - x) * (1 - al) = 1 := by
  ring

/-- The product of scattering amplitudes weighted by the pair probabilities, p_AA|f_A|² + p_BB|f_B|² + 2p_AB Re(f_A f_B*), equals the squared modulus of the mean amplitude, |x f_A + (1 − x) f_B|², plus the short-range-order term x(1 − x)α|f_A − f_B|². -/
theorem mean_amplitude_product_splits_into_average_and_order_terms (x al ur ui vr vi : ℝ) (hx : 0 < x) :
    (x ^ 2 + x * (1 - x) * al) * (ur ^ 2 + ui ^ 2) + ((1 - x) ^ 2 + x * (1 - x) * al) * (vr ^ 2 + vi ^ 2) + x * (1 - x) * (1 - al) * 2 * (ur * vr + ui * vi) = (x * ur + (1 - x) * vr) ^ 2 + (x * ui + (1 - x) * vi) ^ 2 + x * (1 - x) * al * ((ur - vr) ^ 2 + (ui - vi) ^ 2) := by
  ring

/-- The expression 1 − 1/(1 − x) equals −x/(1 − x). With A the minority species, this rewrites the expression for the lower bound on α as minus the ratio of the minority to the majority fraction. -/
theorem lower_bound_expression_eq_neg_fraction_ratio (x : ℝ) (hx : 0 < x) (hne : 1 - x ≠ 0) :
    1 - 1 / (1 - x) = (-x) / (1 - x) := by
  field_simp
  ring

/-- In the tetrahedron model, take the nearest-neighbour probability p_AB as (3/4)x(1 − x) from pairs in different tetrahedra plus (1/4)(1 − pe)x(1 − x) from pairs in the same one. The Warren–Cowley parameter 1 − p_AB/(x(1 − x)) then equals pe/4. -/
theorem tetrahedron_model_neighbour_parameter_eq_quarter_probability (x pe : ℝ) (hx : 0 < x) (hpe : 0 < pe) (hne : x * (1 - x) ≠ 0) :
    1 - (3 / 4 * x * (1 - x) + 1 / 4 * (1 - pe) * x * (1 - x)) / (x * (1 - x)) = pe / 4 := by
  grind

end WarrenCowleyShortRangeOrderIn
